import Mathlib

/-!
# A charged periodic cell: the G = 0 Coulomb terms and the pressure shift between two zeros of the potential

A periodic cell holds Ns electrons, ions of total valence charge Zs·e, and a uniform background of charge −qs·e; neutrality means qs = Zs − Ns. With the screened interaction κ·exp(−λr)/r, where κ = e²/(4πε₀), the Coulomb self and cross terms at reciprocal lattice vector G = 0 share the factor 4πκ/(Om·λ²), where Om is the cell volume.

As is the sum, over the cell's ions, of the volume integrals of the non-Coulomb parts of their local pseudopotentials. Giving zero mean to the electron's Coulomb plus non-Coulomb potential energy, instead of the Coulomb part alone, shifts the cell energy by qs·As/Om; this is taken as given. For a supercell of Ms cells, with total net charge qs·e of electrons and ions and variable volume y, the shift is qs·Ms·As/y. Pressure is minus the volume derivative of energy at fixed charge.
-/

open Real

namespace AChargedPeriodicCellTheG

/-- With their common factor removed, the three self terms and three cross terms of electrons, ions and background at G = 0 add up to (Zs − Ns − qs)²/2, half the square of the total charge in units of e. -/
theorem g_zero_coulomb_terms_form_perfect_square (Zs Ns qs : ℝ) (hZs : 0 < Zs) (hNs : 0 < Ns) :
    Ns ^ 2 / 2 + Zs ^ 2 / 2 + qs ^ 2 / 2 - Ns * Zs + Ns * qs - Zs * qs = (Zs - Ns - qs) ^ 2 / 2 := by
  ring

/-- For positive As, Om and Ms, minus the derivative of the energy shift qs·Ms·As/y with respect to the volume y, taken at y = Ms·Om, equals qs·As/(Ms·Om²). At fixed charge qs, this pressure shift is thus inversely proportional to the number of cells Ms. -/
theorem supercell_pressure_shift_at_fixed_charge (As Om Ms qs : ℝ) (hAs : 0 < As) (hOm : 0 < Om) (hMs : 0 < Ms) :
    -deriv (fun y ↦ qs * Ms * As / y) (Ms * Om) = qs * As / (Ms * Om ^ 2) := by
  have hder : HasDerivAt (fun y ↦ qs * Ms * As / y) _ (Ms * Om) :=
    (hasDerivAt_const _ (qs * Ms * As)).fun_div (hasDerivAt_id' _) (by positivity)
  rw [hder.deriv]
  field_simp
  ring

end AChargedPeriodicCellTheG
